import Mathlib

/-!
# Epitaxial front growth against random nucleation

An amorphous silicon layer crystallises from a flat crystalline seed, while randomly oriented grains nucleate ahead of the planar front. Nucleation is a Poisson process, steady and uniform from time zero, in a layer without edges or an upper surface. The front and all grains grow at the same constant speed in every direction and stop where they meet.

x is the distance from the seed, vv the growth speed and JJ the nucleation rate per unit volume. For a single grain, t is the time of its nucleation, b the height of its nucleus ahead of the front at that time, and u = x − vv·t the advance of the front since then. The grain and the front are in contact once u > b/2. The epitaxial fraction at x is exp(−π·JJ·x⁴/(3·vv)).
-/

open Real

namespace EpitaxialFrontGrowthAgainstRandomNucleation

/-- The squared lateral distance from the nucleus at which the front and the grain meet, u² − (u − b)², equals b(2u − b). -/
theorem contact_radius_sq_eq (u b : ℝ) (hu : 0 < u) (hb : 0 < b) :
    u ^ 2 - (u - b) ^ 2 = b * (2 * u - b) := by
  ring

/-- The area of the disc that a single grain takes from the front, πb(2(x − vv·t) − b), has the derivative 2πb with respect to x. -/
theorem deriv_contact_disc_area (x vv t b : ℝ) (hx : 0 < x) (hvv : 0 < vv) (ht : 0 < t) (hb : 0 < b) :
    deriv (fun x ↦ π * b * (2 * (x - vv * t) - b)) x = 2 * π * b := by
  have hder : HasDerivAt (fun x ↦ π * b * (2 * (x - vv * t) - b)) _ x :=
    ((((hasDerivAt_id' _).sub_const (vv * t)).const_mul 2).sub_const b).const_mul (π * b)
  rw [hder.deriv]
  ring

/-- The derivative of the epitaxial fraction with respect to x is −4π·JJ·x³/(3·vv) times the fraction itself. -/
theorem deriv_epitaxial_fraction (x vv JJ : ℝ) (hx : 0 < x) (hvv : 0 < vv) (hJJ : 0 < JJ) :
    deriv (fun x ↦ exp ((-π) * JJ * x ^ 4 / (3 * vv))) x = (-4) * π * JJ * x ^ 3 / (3 * vv) * exp ((-π) * JJ * x ^ 4 / (3 * vv)) := by
  have hder : HasDerivAt (fun x ↦ exp ((-π) * JJ * x ^ 4 / (3 * vv))) _ x :=
    ((((hasDerivAt_id' _).fun_pow 4).const_mul ((-π) * JJ)).div_const (3 * vv)).exp
  rw [hder.deriv]
  ring

end EpitaxialFrontGrowthAgainstRandomNucleation
